import Mathlib

/-!
# Vitrification ceiling on epoxy crosslinking conversion

An epoxy film crosslinks at constant bake temperature T until its glass transition temperature Tg reaches T. The conversion p is the fraction of epoxy groups reacted. Ta and Tb > Ta are the absolute glass transition temperatures of unreacted resin and fully reacted network; y = (T − Ta)/(Tb − Ta), with Ta < T < Tb.

The kinetic route assumes the DiBenedetto law (Tg − Ta)/(Tb − Ta) = g(p) = bp/(1 − (1 − b)p), with constant b > 0. The conversion ceiling is p* = y/(b + (1 − b)y).

The entropy route assumes that the liquid-minus-glass specific entropy at absolute temperature Ts is additive, with liquid-minus-glass specific heats proportional to 1/Ts: σ = (1 − p)·ca·(Ts − Ta)/Ts + p·cb·(Ts − Tb)/Ts, vanishing at Tg. Here ca and cb are the specific heat steps of resin at Ta and network at Tb. Denominators are assumed nonzero.
-/

open Real

namespace VitrificationCeilingOnEpoxyCrosslinkingConversion

/-- The derivative of the reduced glass transition temperature g(p) with respect to the conversion p is b/(1 − (1 − b)p)². -/
theorem dibenedetto_derivative_in_conversion (p b : ℝ) (hp : 0 < p) (hb : 0 < b) (hne : 1 - (1 - b) * p ≠ 0)
    (hne1 : (1 - (1 - b) * p) ^ 2 ≠ 0) :
    deriv (fun p ↦ b * p / (1 - (1 - b) * p)) p = b / (1 - (1 - b) * p) ^ 2 := by
  have hder : HasDerivAt (fun p ↦ b * p / (1 - (1 - b) * p)) _ p :=
    ((hasDerivAt_id' _).const_mul b).fun_div (((hasDerivAt_id' _).const_mul (1 - b)).const_sub 1) hne
  rw [hder.deriv]
  ring

/-- The reduced distance y − g(p) between the bake temperature and the glass transition equals (y − (b + (1 − b)y)p)/(1 − (1 − b)p). -/
theorem reduced_distance_from_vitrification (p y b : ℝ) (hp : 0 < p) (hy : 0 < y) (hb : 0 < b) (hne : 1 - (1 - b) * p ≠ 0) :
    y - b * p / (1 - (1 - b) * p) = (y - (b + (1 - b) * y) * p) / (1 - (1 - b) * p) := by
  grind

/-- At the conversion p* the DiBenedetto law gives g(p*) = y: the glass transition temperature equals the bake temperature. -/
theorem glass_transition_at_ceiling_eq_bake_temperature (y b : ℝ) (hy : 0 < y) (hb : 0 < b) (hne : 1 - (1 - b) * (y / (b + (1 - b) * y)) ≠ 0)
    (hne1 : b + (1 - b) * y ≠ 0) :
    b * (y / (b + (1 - b) * y)) / (1 - (1 - b) * (y / (b + (1 - b) * y))) = y := by
  grind

/-- The fraction 1 − p* of epoxy groups left at the ceiling is b(1 − y)/(b + (1 − b)y). -/
theorem unreacted_fraction_at_ceiling (y b : ℝ) (hy : 0 < y) (hb : 0 < b) (hne : b + (1 - b) * y ≠ 0) :
    1 - y / (b + (1 - b) * y) = b * (1 - y) / (b + (1 - b) * y) := by
  grind

/-- The derivative of the ceiling p* with respect to the reduced bake temperature y is b/(b + (1 − b)y)². -/
theorem ceiling_derivative_in_reduced_temperature (y b : ℝ) (hy : 0 < y) (hb : 0 < b) (hne : b + (1 - b) * y ≠ 0)
    (hne1 : (b + (1 - b) * y) ^ 2 ≠ 0) :
    deriv (fun y ↦ y / (b + (1 - b) * y)) y = b / (b + (1 - b) * y) ^ 2 := by
  have hder : HasDerivAt (fun y ↦ y / (b + (1 - b) * y)) _ y :=
    (hasDerivAt_id' _).fun_div (((hasDerivAt_id' _).const_mul (1 - b)).const_add b) hne
  rw [hder.deriv]
  ring

/-- The difference p* − y between the ceiling and the reduced bake temperature is (1 − b)y(1 − y)/(b + (1 − b)y). -/
theorem ceiling_deviation_from_straight_line (y b : ℝ) (hy : 0 < y) (hb : 0 < b) (hne : b + (1 - b) * y ≠ 0) :
    y / (b + (1 - b) * y) - y = (1 - b) * y * (1 - y) / (b + (1 - b) * y) := by
  grind

/-- The model rate function (1 − p)(1 − g(p)/y), taken without its rate constant, equals (1 − p)(p* − p)(b + (1 − b)y)/(y(1 − (1 − b)p)), which has the gap p* − p to the ceiling as a factor. -/
theorem model_rate_factors_through_gap_to_ceiling (p y b : ℝ) (hp : 0 < p) (hy : 0 < y) (hb : 0 < b) (hne : (1 - (1 - b) * p) * y ≠ 0)
    (hne1 : y * (1 - (1 - b) * p) ≠ 0) (hne2 : b + (1 - b) * y ≠ 0) :
    (1 - p) * (1 - b * p / ((1 - (1 - b) * p) * y)) = (1 - p) * (y / (b + (1 - b) * y) - p) * (b + (1 - b) * y) / (y * (1 - (1 - b) * p)) := by
  grind

/-- At fixed conversion, the derivative of the excess entropy σ with respect to the temperature Ts is ((1 − p)·ca·Ta + p·cb·Tb)/Ts². -/
theorem excess_entropy_derivative_in_temperature (p Ts Ta Tb ca cb : ℝ) (hp : 0 < p) (hTs : 0 < Ts) (hTa : 0 < Ta) (hTb : 0 < Tb)
    (hca : 0 < ca) (hcb : 0 < cb) :
    deriv (fun Ts ↦ (1 - p) * ca * (Ts - Ta) / Ts + p * cb * (Ts - Tb) / Ts) Ts = ((1 - p) * ca * Ta + p * cb * Tb) / Ts ^ 2 := by
  have hder : HasDerivAt (fun Ts ↦ (1 - p) * ca * (Ts - Ta) / Ts + p * cb * (Ts - Tb) / Ts) _ Ts :=
    ((((hasDerivAt_id' _).sub_const Ta).const_mul ((1 - p) * ca)).fun_div (hasDerivAt_id' _) (by positivity)).fun_add ((((hasDerivAt_id' _).sub_const Tb).const_mul (p * cb)).fun_div (hasDerivAt_id' _) (by positivity))
  rw [hder.deriv]
  ring

/-- With T = Ta + y(Tb − Ta), the entropy route's expression for the ceiling, ca(T − Ta)/(ca(T − Ta) + cb(Tb − T)), equals y/(b + (1 − b)y) with b = cb/ca. -/
theorem entropy_ceiling_in_reduced_variables (y Ta Tb ca cb : ℝ) (hy : 0 < y) (hTa : 0 < Ta) (hTb : 0 < Tb) (hca : 0 < ca)
    (hcb : 0 < cb)
    (hne : ca * (Ta + y * (Tb - Ta) - Ta) + cb * (Tb - (Ta + y * (Tb - Ta))) ≠ 0)
    (hne1 : cb / ca + (1 - cb / ca) * y ≠ 0) :
    ca * (Ta + y * (Tb - Ta) - Ta) / (ca * (Ta + y * (Tb - Ta) - Ta) + cb * (Tb - (Ta + y * (Tb - Ta)))) = y / (cb / ca + (1 - cb / ca) * y) := by
  grind

/-- The entropy route's glass transition temperature, Tg = ((1 − p)·ca·Ta + p·cb·Tb)/((1 − p)·ca + p·cb), satisfies the DiBenedetto law with b = cb/ca. -/
theorem entropy_glass_transition_has_dibenedetto_form (p Ta Tb ca cb : ℝ) (hp : 0 < p) (hTa : 0 < Ta) (hTb : 0 < Tb) (hca : 0 < ca)
    (hcb : 0 < cb) (hne : Tb - Ta ≠ 0) (hne1 : (1 - p) * ca + p * cb ≠ 0)
    (hne2 : 1 - (1 - cb / ca) * p ≠ 0) :
    (((1 - p) * ca * Ta + p * cb * Tb) / ((1 - p) * ca + p * cb) - Ta) / (Tb - Ta) = cb / ca * p / (1 - (1 - cb / ca) * p) := by
  grind

end VitrificationCeilingOnEpoxyCrosslinkingConversion
